import Mathlib

/-!
# Logarithmic decay rate of the absorbance in a stirred photolysis and a three-point least-squares identity

A stirred photoacid generator solution obeying the Beer–Lambert law is photolysed by monochromatic light of constant photon flux I₀ (mol/(cm² s)). The quantum yield φ is constant; solvent and photoproducts are transparent. The decadic absorbance then follows A = log(1 + w·exp(−K·tt))/log 10, a curve taken as given here; log is the natural logarithm.

Here tt is the time, w = 10^A₀ − 1 with A₀ the starting absorbance, and K = 1000·log(10)·ε·φ·I₀ is the rate constant, with ε the molar absorption coefficient in L/(mol cm). Thus 1 + w·exp(−K·tt) equals 10^A. The derivative is taken with respect to tt.

For a straight-line fit of log A against time, p1, p2, p3 stand for three reading times and v1, v2, v3 for the corresponding values of log A; the identity treats them as arbitrary real numbers.
-/

open Real

namespace LogarithmicDecayRateOfTheAbsorbance

/-- For positive w, K and time tt, the decay rate −d(log A)/d(tt) along the photolysis curve equals K·(1 − 10^(−A))/(A·log 10), with 10^A written as 1 + w·exp(−K·tt). -/
theorem log_absorbance_decay_rate (w K tt : ℝ) (hw : 0 < w) (hK : 0 < K) (htt : 0 < tt) (hne : log 10 ≠ 0)
    (hne1 : log (1 + w * exp ((-K) * tt)) ≠ 0) :
    -deriv (fun tt ↦ log (log (1 + w * exp ((-K) * tt)) / log 10)) tt = K * (1 - 1 / (1 + w * exp ((-K) * tt))) / log (1 + w * exp ((-K) * tt)) := by
  have hder : HasDerivAt (fun tt ↦ log (log (1 + w * exp ((-K) * tt)) / log 10)) _ tt :=
    ((((((hasDerivAt_id' _).const_mul (-K)).exp.const_mul w).const_add 1).log (by positivity)).div_const (log 10)).log (by positivity)
  rw [hder.deriv]
  field_simp
  ring

/-- For three readings, the sum over all pairs of the time difference times the difference in log A equals 3·Σpᵢvᵢ − (Σpᵢ)(Σvᵢ), the numerator of the least-squares slope. -/
theorem three_point_slope_numerator_eq_pairwise_sum (p1 p2 p3 v1 v2 v3 : ℝ) :
    (p2 - p1) * (v2 - v1) + (p3 - p1) * (v3 - v1) + (p3 - p2) * (v3 - v2) = 3 * (p1 * v1 + p2 * v2 + p3 * v3) - (p1 + p2 + p3) * (v1 + v2 + v3) := by
  ring

end LogarithmicDecayRateOfTheAbsorbance
